import Mathlib

/-!
# Threading dislocation density versus glide distance and relaxed strain in a strained-layer filter

Threading dislocations glide in a strained (001) SiGe filter layer on Ge. All threads are mobile and randomly placed, none are created or blocked, and two with opposite Burgers vectors annihilate when they come within a constant capture radius r. Their number per unit area, ρ, starts at rho0. With l the common glide distance, annihilation gives dρ/dl = −k·r·ρ², where k is a dimensionless geometric factor, (2+√2)/8 for {111} glide with equally populated families. Glide also lays down misfit dislocations, so the relaxed strain d (a positive magnitude) grows with l at the rate ρ·be/2. Here be is the in-plane Burgers vector component perpendicular to the misfit line. Dividing the two rates gives −(2·k·r/be)·ρ as the derivative of ρ with respect to d. In the theorems, rho0, k, r, be, l and d are arbitrary positive reals.
-/

open Real

namespace ThreadingDislocationDensityVersusGlideDistance

/-- The thread density ρ = rho0/(1 + k·r·rho0·l) has derivative −k·r·ρ² with respect to the glide distance l. -/
theorem algebraic_decay_satisfies_second_order_law_in_glide_distance (rho0 k r l : ℝ) (hrho0 : 0 < rho0) (hk : 0 < k) (hr : 0 < r) (hl : 0 < l) :
    deriv (fun l ↦ rho0 / (1 + k * r * rho0 * l)) l = (-k) * r * (rho0 / (1 + k * r * rho0 * l)) ^ 2 := by
  have hder : HasDerivAt (fun l ↦ rho0 / (1 + k * r * rho0 * l)) _ l :=
    (hasDerivAt_const _ rho0).fun_div (((hasDerivAt_id' _).const_mul (k * r * rho0)).const_add 1) (by positivity)
  rw [hder.deriv]
  field_simp
  ring

/-- The thread density ρ = rho0·exp(−2·k·r·d/be) has derivative −(2·k·r/be)·ρ with respect to the relaxed strain d. -/
theorem exponential_decay_satisfies_first_order_law_in_relaxed_strain (rho0 k r be d : ℝ) (hrho0 : 0 < rho0) (hk : 0 < k) (hr : 0 < r) (hbe : 0 < be)
    (hd : 0 < d) :
    deriv (fun d ↦ rho0 * exp ((-2) * k * r * d / be)) d = (-2) * k * r / be * rho0 * exp ((-2) * k * r * d / be) := by
  have hder : HasDerivAt (fun d ↦ rho0 * exp ((-2) * k * r * d / be)) _ d :=
    (((hasDerivAt_id' _).const_mul ((-2) * k * r)).div_const be).exp.const_mul rho0
  rw [hder.deriv]
  ring

end ThreadingDislocationDensityVersusGlideDistance
